import Mathlib

/-!
# Parabolic supply droop along a row of image-sensor columns

Ms image-sensor columns each draw a steady current I from a supply rail with resistance r per pitch, fed at nodes 0 and Ms+1. The drop below the supply voltage at position x (node number, taken as continuous) is u₀ + rI·(Ja·x − x(x−1)/2), where u₀ is the drop at node 0 and Ja is the left feed's current divided by I. With ideal feeds, column k has drop rI·k(Ms+1−k)/2. With feed resistances RL (left) and RR (right) and end-to-end rail resistance Rs = (Ms+1)r, Ja = Ms(RR+Rs/2)/(Rs+RL+RR).

A column with signal voltage S and drop u outputs S − (kk+be·S)u; kk and be are the offset and gain coefficients. Double sampling subtracts the output for reference Sa, at current I and drop uu, from that for signal Sb, at current (1+ep)I and drop (1+ep)uu.
-/

open Real

namespace ParabolicSupplyDroopAlongARow

/-- With two ideal feeds, the drop at column k in units of rI, k(Ms+1−k)/2, equals half the difference between (Ms+1)²/4 and the squared distance of k from the array centre (Ms+1)/2. -/
theorem two_feed_drop_as_centred_parabola (k Ms : ℝ) (hk : 0 < k) (hMs : 0 < Ms) :
    k * (Ms + 1 - k) / 2 = ((Ms + 1) ^ 2 / 4 - (k - (Ms + 1) / 2) ^ 2) / 2 := by
  ring

/-- The drop relative to node 0, in units of rI, has derivative Ja − (x − 1/2) with respect to the position x. -/
theorem derivative_of_drop_along_rail (x Ja : ℝ) (hx : 0 < x) (hJa : 0 < Ja) :
    deriv (fun x ↦ Ja * x - x * (x - 1) / 2) x = Ja - (x - 1 / 2) := by
  have hder : HasDerivAt (fun x ↦ Ja * x - x * (x - 1) / 2) _ x :=
    ((hasDerivAt_id' _).const_mul Ja).fun_sub (((hasDerivAt_id' _).fun_mul ((hasDerivAt_id' _).sub_const 1)).div_const 2)
  rw [hder.deriv]
  ring

/-- With resistive feeds, the vertex position Ja + 1/2 of the drop parabola equals the array centre (Ms+1)/2 plus the shift (Ms/2)(RR − RL)/(Rs + RL + RR). -/
theorem vertex_shift_with_resistive_feeds (Ms RL RR Rs : ℝ) (hMs : 0 < Ms) (hRL : 0 < RL) (hRR : 0 < RR) (hRs : 0 < Rs) :
    Ms * (RR + Rs / 2) / (Rs + RL + RR) + 1 / 2 = (Ms + 1) / 2 + Ms / 2 * (RR - RL) / (Rs + RL + RR) := by
  field_simp
  ring

/-- The expression (Ms² − 1)[(3Ms² − 7)/240 − (Ms² − 1)/144], which gives the variance of the drop over the columns for two ideal feeds in units of (rI/2)², simplifies to (Ms² − 1)(Ms² − 4)/180. -/
theorem drop_variance_expression_factorizes (Ms : ℝ) (hMs : 0 < Ms) :
    (Ms ^ 2 - 1) * ((3 * Ms ^ 2 - 7) / 240 - (Ms ^ 2 - 1) / 144) = (Ms ^ 2 - 1) * (Ms ^ 2 - 4) / 180 := by
  ring

/-- The signal output minus the reference output equals Sb − Sa minus the drop uu times the coefficient kk·ep + be·((1+ep)Sb − Sa). -/
theorem double_sampling_output_difference (ep Sa Sb kk be uu : ℝ) (hep : 0 < ep) (hSa : 0 < Sa) (hSb : 0 < Sb) (hkk : 0 < kk)
    (hbe : 0 < be) (huu : 0 < uu) :
    Sb - (kk + be * Sb) * (1 + ep) * uu - (Sa - (kk + be * Sa) * uu) = Sb - Sa - (kk * ep + be * ((1 + ep) * Sb - Sa)) * uu := by
  ring

end ParabolicSupplyDroopAlongARow
